import Mathlib

/-!
# Line source function and emergent radiance of an isothermal exponential corona

A plasma column of uniform temperature stands on a flat target and is viewed along its axis. Electron density and lower-level ion density fall exponentially with the same scale height. The two line levels have steady populations; induced emission is neglected.

Per ion in the lower level, ca is the rate of excitation by electrons; per ion in the upper level, cb is the rate of de-excitation by electrons. aa is the Einstein coefficient of spontaneous emission, jj the line radiance averaged over directions and the line profile, and bb the Einstein coefficient of absorption, with bb·jj the absorption rate per lower-level ion.

tau is the total optical depth along the axis at the frequency considered. For a source function proportional to density and no radiation entering from the target, the emergent radiance divided by the source function at the base is (1 − (1 + tau)·exp(−tau))/tau.
-/

open Real

namespace LineSourceFunctionAndEmergentRadiance

/-- The source function, written as aa/bb times the steady-state ratio (ca + bb·jj)/(aa + cb) of upper to lower level population, equals (ca/bb + jj)/(1 + cb/aa). -/
theorem source_function_from_level_population_ratio (ca cb aa bb jj : ℝ) (hca : 0 < ca) (hcb : 0 < cb) (haa : 0 < aa) (hbb : 0 < bb)
    (hjj : 0 < jj) :
    aa / bb * (ca + bb * jj) / (aa + cb) = (ca / bb + jj) / (1 + cb / aa) := by
  field_simp

/-- For positive tau, the derivative with respect to tau of the emergent radiance divided by the base source function is exp(−tau)·(1 + tau + tau² − exp(tau))/tau². -/
theorem deriv_relative_radiance_wrt_optical_depth (tau : ℝ) (htau : 0 < tau) :
    deriv (fun tau ↦ (1 - (1 + tau) * exp (-tau)) / tau) tau = exp (-tau) * (1 + tau + tau ^ 2 - exp tau) / tau ^ 2 := by
  have hder : HasDerivAt (fun tau ↦ (1 - (1 + tau) * exp (-tau)) / tau) _ tau :=
    ((((hasDerivAt_id' _).const_add 1).fun_mul (hasDerivAt_id' _).fun_neg.exp).const_sub 1).fun_div (hasDerivAt_id' _) (by positivity)
  rw [hder.deriv]
  simp only [Real.exp_add, Real.exp_sub, Real.exp_neg]
  field_simp
  ring

/-- For positive tau, the product of tau and the emergent radiance divided by the base source function has the derivative tau·exp(−tau) with respect to tau. -/
theorem deriv_optical_depth_mul_relative_radiance (tau : ℝ) (htau : 0 < tau) :
    deriv (fun tau ↦ tau * ((1 - (1 + tau) * exp (-tau)) / tau)) tau = tau * exp (-tau) := by
  have hder : HasDerivAt (fun tau ↦ tau * ((1 - (1 + tau) * exp (-tau)) / tau)) _ tau :=
    (hasDerivAt_id' _).fun_mul (((((hasDerivAt_id' _).const_add 1).fun_mul (hasDerivAt_id' _).fun_neg.exp).const_sub 1).fun_div (hasDerivAt_id' _) (by positivity))
  rw [hder.deriv]
  field_simp
  ring

end LineSourceFunctionAndEmergentRadiance
